import Mathlib

/-!
# Tunnelling in a quartic double well: kink determinant ratio, rescaled potential and high-temperature action

A particle of mass mm moves in the double well VV·(1−x²/aa²)², with barrier height VV and minima at ±aa. The angular frequency in one well is wS, the barrier action is sS, and bb is the inverse temperature 1/(k_B·T). With s = sS/ħ and q = x/aa, the potential in units of ħ·wS is (3s/16)(1−q²)². For small s, one rescales using et = (3s/4)^(1/3) and z = et·q.

The following is taken as given, with imaginary time t in units of 1/wS. Fluctuations about the kink q = tanh(t/2) are governed by M = −d²/dt²+1−(3/2)sech²(t/2). The determinant of M+kap²−1, with spectral parameter kap, relative to its kink-free value, is the ratio of the polynomial 3q²−6·kap·q+4·kap²−1 at q = 1 and q = −1. At high temperature, the straight path between the wells has kinetic action 3·sS/(ħ²·bb·wS) in units of ħ.
-/

open Real

namespace TunnellingInAQuarticDoubleWell

/-- For kap > 0, the kink fluctuation polynomial 3q² − 6·kap·q + 4·kap² − 1 at q = 1, divided by its nonzero value at q = −1, equals (kap − 1)(2·kap − 1)/((kap + 1)(2·kap + 1)). -/
theorem kink_polynomial_ratio_factorises (kap : ℝ) (hkap : 0 < kap) (hne : 3 * (-1) ^ 2 - 6 * kap * (-1) + 4 * kap ^ 2 - 1 ≠ 0) :
    (3 * 1 ^ 2 - 6 * kap * 1 + 4 * kap ^ 2 - 1) / (3 * (-1) ^ 2 - 6 * kap * (-1) + 4 * kap ^ 2 - 1) = (kap - 1) * (2 * kap - 1) / ((kap + 1) * (2 * kap + 1)) := by
  grind

/-- With s = 4·et³/3 and q = z/et for et > 0, the dimensionless potential (3s/16)(1 − q²)² equals (z⁴ − 2·et²·z² + et⁴)/(4·et). -/
theorem rescaled_double_well_potential_eq_quartic (et z : ℝ) (het : 0 < et) :
    3 * (4 * et ^ 3 / 3) / 16 * (1 - z ^ 2 / et ^ 2) ^ 2 = (z ^ 4 - 2 * et ^ 2 * z ^ 2 + et ^ 4) / (4 * et) := by
  field_simp
  ring

/-- For positive bb, mm, VV and aa, with wS = √(8·VV/(mm·aa²)) and sS = (2/3)·mm·wS·aa², the quantity 3·sS/(bb·wS), which is ħ² times the dimensionless kinetic action of the straight path, equals 2·mm·aa²/bb. This value does not contain the barrier height VV. -/
theorem straight_path_kinetic_action_independent_of_barrier_height (bb mm VV aa wS sS : ℝ) (hbb : 0 < bb) (hmm : 0 < mm) (hVV : 0 < VV) (haa : 0 < aa)
    (ewS : wS = √(8 * VV / (mm * aa ^ 2))) (esS : sS = 2 * mm * wS * aa ^ 2 / 3) :
    3 * sS / (bb * wS) = 2 * mm * aa ^ 2 / bb := by
  subst esS ewS
  field_simp

end TunnellingInAQuarticDoubleWell
